import Mathlib

/-!
# Transconductance of a double-gate transistor with a source resistor

A symmetric, undoped n-channel double-gate transistor with tied gates has a linear resistor R from source to ground. Premises: potential uniform across the body thickness, Boltzmann electrons as its only charge, gradual channel, constant mobility μ, quasi-static response, saturation with zero mobile charge at the drain end. φ is the thermal voltage, C each gate insulator's capacitance per area, W/L the channel's width over length. x is the magnitude of the mobile charge per area at the source end, divided by 4Cφ. In units of φ, the gate-to-source voltage minus the threshold voltage is y = 2x + ln x. The current is x² + x in units of I₀ = 4μCφ²W/L. With r = RI₀/φ, the gate-to-ground voltage minus threshold is z = y + r(x² + x), also in units of φ. s0 = dx/dy, s1 = dx/dz, e1 = d(x²+x)/dy, d1 = d(x²+x)/dz.
-/

open Real

namespace TransconductanceOfADoubleGateTransistor

/-- The reciprocal of dy/dx is x/(1 + 2x), the slope of the inversion level x against the gate-to-source voltage y. -/
theorem inversion_level_slope_without_resistor (x s0 : ℝ) (hx : 0 < x) (hne : deriv (fun x ↦ 2 * x + log x) x ≠ 0)
    (es0 : s0 = x / (1 + 2 * x)) :
    1 / deriv (fun x ↦ 2 * x + log x) x = s0 := by
  subst es0
  have hder : HasDerivAt (fun x ↦ 2 * x + log x) _ x :=
    ((hasDerivAt_id' _).const_mul 2).fun_add ((hasDerivAt_id' _).log (by positivity))
  rw [hder.deriv]
  field_simp
  ring

/-- If dx/dy = x/(1 + 2x), the derivative of the current x² + x with respect to the gate-to-source voltage y equals x. -/
theorem transconductance_without_resistor_eq_inversion_level (x s0 e1 : ℝ) (hx : 0 < x) (es0 : s0 = x / (1 + 2 * x))
    (ee1 : e1 = deriv (fun x ↦ x ^ 2 + x) x * s0) :
    e1 = x := by
  subst ee1 es0
  have hder : HasDerivAt (fun x ↦ x ^ 2 + x) _ x :=
    ((hasDerivAt_id' _).fun_pow 2).fun_add (hasDerivAt_id' _)
  rw [hder.deriv]
  field_simp
  ring

/-- If dx/dz = x/((1 + 2x)(1 + rx)), the derivative of the current x² + x with respect to the gate-to-ground voltage z is x/(1 + rx). -/
theorem transconductance_with_source_resistor (x r s1 d1 : ℝ) (hx : 0 < x) (hr : 0 < r) (es1 : s1 = x / ((1 + 2 * x) * (1 + r * x)))
    (ed1 : d1 = deriv (fun x ↦ x ^ 2 + x) x * s1) :
    d1 = x / (1 + r * x) := by
  subst ed1 es1
  have hder : HasDerivAt (fun x ↦ x ^ 2 + x) _ x :=
    ((hasDerivAt_id' _).fun_pow 2).fun_add (hasDerivAt_id' _)
  rw [hder.deriv]
  field_simp
  ring

/-- When the transistor's own transconductance times R is 1/(2 + 6x), the value at which the third-order coefficient of the current vanishes, the factor 1/(1 + 1/(2 + 6x)) by which the resistor lowers the transconductance equals (2 + 6x)/(3 + 6x). -/
theorem transconductance_ratio_at_third_order_null (x : ℝ) (hx : 0 < x) :
    1 / (1 + 1 / (2 + 6 * x)) = (2 + 6 * x) / (3 + 6 * x) := by
  field_simp
  ring

end TransconductanceOfADoubleGateTransistor
